import Mathlib

/-!
# Fermi-level pinning by amphoteric carbon in GaN

Carbon in GaN forms acceptors C_N⁻ on nitrogen sites and donors C_Ga⁺ on gallium sites. In equilibrium, with dilute ions that alone set charge neutrality, they pin the Fermi level at (bA − uC + uN − (bD − uC + uG − uN))/2 + (th/2)·log(g2/g1), measured from the valence-band maximum. Here bA and bD are the free energies of a crystal with one C_N⁻ or one C_Ga⁺ minus that of the perfect crystal, at zero electron energy. uC, uN and uG are the chemical potentials of carbon, nitrogen and GaN (per formula unit), th is k_BT, and g1 and g2 are the degeneracies of C_N⁻ and C_Ga⁺.

In the last theorem, g1 is instead the density of each carbon ion at the pinned level, and y is the density of added, fully ionised foreign donors. Without free carriers and at fixed carbon potential, they shift the Fermi level by th·arsinh(y/(2·g1)).
-/

open Real

namespace FermiLevelPinningByAmphotericCarbon

/-- The derivative of the pinned Fermi level with respect to the chemical potential of carbon is zero. -/
theorem deriv_pinned_fermi_level_carbon_potential_eq_zero (bA bD uC uN uG th g1 g2 : ℝ) (hth : 0 < th) (hg1 : 0 < g1) (hg2 : 0 < g2) :
    deriv (fun uC ↦ (bA - uC + uN - (bD - uC + uG - uN)) / 2 + th / 2 * log (g2 / g1)) uC = 0 := by
  have hder : HasDerivAt (fun uC ↦ (bA - uC + uN - (bD - uC + uG - uN)) / 2 + th / 2 * log (g2 / g1)) _ uC :=
    (((((hasDerivAt_id' _).const_sub bA).add_const uN).fun_sub ((((hasDerivAt_id' _).const_sub bD).add_const uG).sub_const uN)).div_const 2).add_const (th / 2 * log (g2 / g1))
  rw [hder.deriv]
  ring

/-- The derivative of the pinned Fermi level with respect to the chemical potential of nitrogen, at fixed chemical potential of GaN, is one. -/
theorem deriv_pinned_fermi_level_nitrogen_potential_eq_one (bA bD uC uN uG th g1 g2 : ℝ) (hth : 0 < th) (hg1 : 0 < g1) (hg2 : 0 < g2) :
    deriv (fun uN ↦ (bA - uC + uN - (bD - uC + uG - uN)) / 2 + th / 2 * log (g2 / g1)) uN = 1 := by
  have hder : HasDerivAt (fun uN ↦ (bA - uC + uN - (bD - uC + uG - uN)) / 2 + th / 2 * log (g2 / g1)) _ uN :=
    ((((hasDerivAt_id' _).const_add (bA - uC)).fun_sub ((hasDerivAt_id' _).const_sub (bD - uC + uG))).div_const 2).add_const (th / 2 * log (g2 / g1))
  rw [hder.deriv]
  ring

/-- At zero foreign donor density, the derivative of the Fermi-level shift with respect to that density is k_BT divided by twice the density of each carbon ion at the pinned level. -/
theorem deriv_fermi_level_shift_at_zero_donor_density (th g1 : ℝ) (hth : 0 < th) (hg1 : 0 < g1) :
    deriv (fun y ↦ th * arsinh (y / (2 * g1))) 0 = th / (2 * g1) := by
  have hder : HasDerivAt (fun y ↦ th * arsinh (y / (2 * g1))) _ 0 :=
    ((hasDerivAt_id' _).div_const (2 * g1)).arsinh.const_mul th
  rw [hder.deriv]
  simp
  ring

end FermiLevelPinningByAmphotericCarbon
